import Mathlib

/-!
# Slope of the sin a / a filter of the least-squares mask through a focus range

A thin mask is imaged coherently at wavelength λ, in the scalar paraxial approximation, by a lens with no aberration besides defocus. The mask minimises the squared error between the image field (axial phase divided out) and a fixed target field, averaged uniformly over defocus from −D to D, plus α > 0 times the mask's squared norm. Inside the pupil, the optimal mask spectrum is the target spectrum times s/(1 + α), where s = sin a / a.

The variable a = πλDf² is the paraxial phase of the axial wave minus that of a plane wave whose spatial frequency has magnitude f (cycles per unit length), both accumulated from best focus to defocus D. The theorems are two calculus steps that describe the shape of the factor s. Both derivatives are taken with respect to a, for a > 0.
-/

open Real

namespace SlopeOfTheSinAA

/-- For a defocus phase a > 0, the derivative of the filter factor s = sin a / a with respect to a is (a cos a − sin a)/a². -/
theorem filter_factor_slope (a : ℝ) (ha : 0 < a) :
    deriv (fun a ↦ sin a / a) a = (a * cos a - sin a) / a ^ 2 := by
  have hder : HasDerivAt (fun a ↦ sin a / a) _ a :=
    (hasDerivAt_id' _).sin.fun_div (hasDerivAt_id' _) (by positivity)
  rw [hder.deriv]
  ring

/-- For a > 0, the numerator a cos a − sin a of the filter factor's slope has the derivative −a sin a with respect to a. -/
theorem filter_slope_numerator_derivative (a : ℝ) (ha : 0 < a) :
    deriv (fun a ↦ a * cos a - sin a) a = (-a) * sin a := by
  have hder : HasDerivAt (fun a ↦ a * cos a - sin a) _ a :=
    ((hasDerivAt_id' _).fun_mul (hasDerivAt_id' _).cos).fun_sub (hasDerivAt_id' _).sin
  rw [hder.deriv]
  ring

end SlopeOfTheSinAA
